import Mathlib

/-!
# Bending energy in bonding a bowed wafer to a flat one

Two thin elastic wafers of radius Rs, Poisson ratio nu and flexural rigidity Dp are bonded. The lower starts flat, the upper with spherical curvature k0. Only bending energy counts. Elastic curvature is actual minus stress-free curvature.

In the first theorem, (x, y, p) and (v, w, q) are the 11, 22, 12 components of the upper and lower wafer's elastic curvature. Q1, Q2, Qs, Qd are the bending energies per area, in units of Dp/2, of these two tensors, their sum and their difference.

In the second, x is the common spherical curvature. In the third, x is the upper wafer's spherical elastic curvature, and etching scales its stiffness by lm.

In the last, sg is the area fraction of the closed central disc, and Gs is the stored energy's derivative with respect to the closed area π·Rs²·sg.
-/

open Real

namespace BendingEnergyInBondingABowed

/-- The bending energies of two equally stiff wafers add up to half the energy of the sum of their elastic curvatures plus half the energy of their difference. -/
theorem pair_bending_energy_splits_into_sum_and_difference (x y v w p q nu Q1 Q2 Qd Qs : ℝ) (hnu : 0 < nu)
    (eQ1 : Q1 = x ^ 2 + y ^ 2 + 2 * nu * x * y + 2 * (1 - nu) * p ^ 2)
    (eQ2 : Q2 = v ^ 2 + w ^ 2 + 2 * nu * v * w + 2 * (1 - nu) * q ^ 2)
    (eQd : Qd = (x - v) ^ 2 + (y - w) ^ 2 + 2 * nu * (x - v) * (y - w) + 2 * (1 - nu) * (p - q) ^ 2)
    (eQs : Qs = (x + v) ^ 2 + (y + w) ^ 2 + 2 * nu * (x + v) * (y + w) + 2 * (1 - nu) * (p + q) ^ 2) :
    Q1 + Q2 = Qs / 2 + Qd / 2 := by
  subst eQs eQd eQ2 eQ1
  ring

/-- For two equally stiff wafers with common spherical curvature x, the bending energy, proportional to (x − k0)² + x², has zero derivative at x = k0/2. -/
theorem pair_bending_energy_stationary_at_half_initial_curvature (k0 : ℝ) (hk0 : 0 < k0) :
    deriv (fun x ↦ (x - k0) ^ 2 + x ^ 2) (k0 / 2) = 0 := by
  have hder : HasDerivAt (fun x ↦ (x - k0) ^ 2 + x ^ 2) _ (k0 / 2) :=
    (((hasDerivAt_id' _).sub_const k0).fun_pow 2).fun_add ((hasDerivAt_id' _).fun_pow 2)
  rw [hder.deriv]
  ring

/-- With elastic curvatures x and x + k0 and stiffness ratio lm, the pair's bending energy per area, in units of Dp(1 + nu), equals (1 + lm)(x + k0/(1 + lm))² plus the term lm·k0²/(1 + lm), which does not depend on x. -/
theorem unequal_stiffness_bending_energy_completed_square (x k0 lm : ℝ) (hk0 : 0 < k0) (hlm : 0 < lm) :
    lm * x ^ 2 + (x + k0) ^ 2 = (1 + lm) * (x + k0 / (1 + lm)) ^ 2 + lm / (1 + lm) * k0 ^ 2 := by
  field_simp
  ring

/-- Taking the stored energy of the partly closed pair to be π·Rs²·Dp·k0²(1 + nu)·sg/(1 + nu + (1 − nu)·sg), the elastic energy needed per unit of newly closed area is Gs = Dp·[k0(1 + nu)/(1 + nu + (1 − nu)·sg)]². -/
theorem elastic_energy_per_newly_closed_area (nu Rs k0 Dp sg Gs : ℝ) (hnu : 0 < nu) (hRs : 0 < Rs) (hk0 : 0 < k0) (hDp : 0 < Dp)
    (hsg : 0 < sg) (hne : 1 + nu + (1 - nu) * sg ≠ 0)
    (eGs : Gs = deriv (fun sg ↦ π * Rs ^ 2 * Dp * k0 ^ 2 * (1 + nu) * sg / (1 + nu + (1 - nu) * sg)) sg / (π * Rs ^ 2)) :
    Gs = Dp * (k0 * (1 + nu) / (1 + nu + (1 - nu) * sg)) ^ 2 := by
  subst eGs
  have hder : HasDerivAt (fun sg ↦ π * Rs ^ 2 * Dp * k0 ^ 2 * (1 + nu) * sg / (1 + nu + (1 - nu) * sg)) _ sg :=
    ((hasDerivAt_id' _).const_mul (π * Rs ^ 2 * Dp * k0 ^ 2 * (1 + nu))).fun_div (((hasDerivAt_id' _).const_mul (1 - nu)).const_add (1 + nu)) hne
  rw [hder.deriv]
  field_simp
  ring

end BendingEnergyInBondingABowed
